import Mathlib

/-!
# Dilution of a unipolar ion column by self-repulsion: uniform column and two charged shells

Positive ions of charge q and constant mobility mob repel each other in incompressibly flowing gas of permittivity ep, without diffusion, reactions or sources. They form a long axisymmetric column; t is time since emission, r distance from the axis. A uniform column has initial number density n0 and initial radius b; at time t these are ncol and acol.

A model uses two thin coaxial shells clear of any wall, each with charge lam per unit length (or l1 inner, l2 outer). Each drifts in the radial field of the enclosed charge, counting half its own. The squared radii are s1 and s1 + d initially, A1 and A2 at time t. The annulus between them is assigned half of each shell's charge; its mean ion density is nstart initially, nshell at time t.
-/

open Real

namespace DilutionOfAUnipolarIonColumn

/-- The uniform density n = n0/(1 + q·mob·n0·t/ep) satisfies the radial continuity equation ∂n/∂t = −(1/r)·∂(r·n·mob·E)/∂r, with the column's own field E = q·n·r/(2·ep). -/
theorem uniform_density_satisfies_continuity_equation (q mob ep r t n0 : ℝ) (hq : 0 < q) (hmob : 0 < mob) (hep : 0 < ep) (hr : 0 < r)
    (ht : 0 < t) (hn0 : 0 < n0) :
    deriv (fun t ↦ n0 / (1 + q * mob * n0 * t / ep)) t = (-deriv (fun r ↦ r * (n0 / (1 + q * mob * n0 * t / ep)) * mob * (q * (n0 / (1 + q * mob * n0 * t / ep)) * r / (2 * ep))) r) / r := by
  have hder1 : HasDerivAt (fun t ↦ n0 / (1 + q * mob * n0 * t / ep)) _ t :=
    (hasDerivAt_const _ n0).fun_div ((((hasDerivAt_id' _).const_mul (q * mob * n0)).div_const ep).const_add 1) (by positivity)
  have hder2 : HasDerivAt (fun r ↦ r * (n0 / (1 + q * mob * n0 * t / ep)) * mob * (q * (n0 / (1 + q * mob * n0 * t / ep)) * r / (2 * ep))) _ r :=
    (((hasDerivAt_id' _).mul_const (n0 / (1 + q * mob * n0 * t / ep))).mul_const mob).fun_mul (((hasDerivAt_id' _).const_mul (q * (n0 / (1 + q * mob * n0 * t / ep)))).div_const (2 * ep))
  rw [hder1.deriv, hder2.deriv]
  field_simp
  ring

/-- With A1 = s1 + mob·lam·t/(2π·ep), the inner radius √A1 grows at a speed equal to the mobility times the field of an enclosed charge lam/2 per unit length at that radius. -/
theorem inner_shell_radius_satisfies_drift_equation (mob ep lam s1 t A1 : ℝ) (hmob : 0 < mob) (hep : 0 < ep) (hlam : 0 < lam) (hs1 : 0 < s1)
    (ht : 0 < t) (eA1 : A1 = s1 + mob * lam * t / (2 * π * ep)) :
    deriv (fun t ↦ √(s1 + mob * lam * t / (2 * π * ep))) t = mob * (lam / 2) / (2 * π * ep * √A1) := by
  subst eA1
  have hder : HasDerivAt (fun t ↦ √(s1 + mob * lam * t / (2 * π * ep))) _ t :=
    ((((hasDerivAt_id' _).const_mul (mob * lam)).div_const (2 * π * ep)).const_add s1).sqrt (by positivity)
  rw [hder.deriv]
  ring

/-- With A2 = s1 + d + 3·mob·lam·t/(2π·ep), the outer radius √A2 grows at a speed equal to the mobility times the field of an enclosed charge 3·lam/2 per unit length at that radius. -/
theorem outer_shell_radius_satisfies_drift_equation (mob ep lam s1 d t A2 : ℝ) (hmob : 0 < mob) (hep : 0 < ep) (hlam : 0 < lam)
    (hs1 : 0 < s1) (hd : 0 < d) (ht : 0 < t)
    (eA2 : A2 = s1 + d + 3 * mob * lam * t / (2 * π * ep)) :
    deriv (fun t ↦ √(s1 + d + 3 * mob * lam * t / (2 * π * ep))) t = mob * (3 * lam / 2) / (2 * π * ep * √A2) := by
  subst eA2
  have hder : HasDerivAt (fun t ↦ √(s1 + d + 3 * mob * lam * t / (2 * π * ep))) _ t :=
    ((((hasDerivAt_id' _).const_mul (3 * mob * lam)).div_const (2 * π * ep)).const_add (s1 + d)).sqrt (by positivity)
  rw [hder.deriv]
  ring

/-- For these growing squared radii, the mean density between the shells, nshell = lam/(q·π·(A2 − A1)), equals nstart/(1 + q·mob·nstart·t/ep), where nstart = lam/(q·π·d). -/
theorem annulus_density_follows_dilution_law (q mob ep lam s1 d t A1 A2 nshell nstart : ℝ) (hq : 0 < q) (hmob : 0 < mob)
    (hep : 0 < ep) (hlam : 0 < lam) (hs1 : 0 < s1) (hd : 0 < d) (ht : 0 < t)
    (hne : q * π * (A2 - A1) ≠ 0) (eA1 : A1 = s1 + mob * lam * t / (2 * π * ep))
    (eA2 : A2 = s1 + d + 3 * mob * lam * t / (2 * π * ep))
    (enshell : nshell = lam / (q * π * (A2 - A1))) (enstart : nstart = lam / (q * π * d)) :
    nshell = nstart / (1 + q * mob * nstart * t / ep) := by
  subst enstart enshell eA2 eA1
  grind

/-- The mean ion density between the two equally charged shells has the time derivative −q·mob·nshell²/ep. -/
theorem annulus_density_decay_rate_is_quadratic (q mob ep lam s1 d t A1 A2 nshell : ℝ) (hq : 0 < q) (hmob : 0 < mob) (hep : 0 < ep)
    (hlam : 0 < lam) (hs1 : 0 < s1) (hd : 0 < d) (ht : 0 < t) (hne : q * π * (A2 - A1) ≠ 0)
    (hne1 : q * π * (s1 + d + 3 * mob * lam * t / (2 * π * ep) - (s1 + mob * lam * t / (2 * π * ep))) ≠ 0)
    (eA1 : A1 = s1 + mob * lam * t / (2 * π * ep))
    (eA2 : A2 = s1 + d + 3 * mob * lam * t / (2 * π * ep))
    (enshell : nshell = lam / (q * π * (A2 - A1))) :
    deriv (fun t ↦ lam / (q * π * (s1 + d + 3 * mob * lam * t / (2 * π * ep) - (s1 + mob * lam * t / (2 * π * ep))))) t = (-q) * mob * nshell ^ 2 / ep := by
  subst enshell eA2 eA1
  have hder : HasDerivAt (fun t ↦ lam / (q * π * (s1 + d + 3 * mob * lam * t / (2 * π * ep) - (s1 + mob * lam * t / (2 * π * ep))))) _ t :=
    (hasDerivAt_const _ lam).fun_div ((((((hasDerivAt_id' _).const_mul (3 * mob * lam)).div_const (2 * π * ep)).const_add (s1 + d)).fun_sub ((((hasDerivAt_id' _).const_mul (mob * lam)).div_const (2 * π * ep)).const_add s1)).const_mul (q * π)) hne1
  rw [hder.deriv]
  field_simp
  ring

/-- The column radius acol = b·√(1 + q·mob·n0·t/ep) grows at a speed equal to the mobility times the edge field q·ncol·acol/(2·ep), where ncol = n0/(1 + q·mob·n0·t/ep). -/
theorem column_radius_grows_at_edge_drift_speed (q mob ep t n0 b acol ncol : ℝ) (hq : 0 < q) (hmob : 0 < mob) (hep : 0 < ep) (ht : 0 < t)
    (hn0 : 0 < n0) (hb : 0 < b) (eacol : acol = b * √(1 + q * mob * n0 * t / ep))
    (encol : ncol = n0 / (1 + q * mob * n0 * t / ep)) :
    deriv (fun t ↦ b * √(1 + q * mob * n0 * t / ep)) t = mob * q * ncol * acol / (2 * ep) := by
  subst encol eacol
  have hder : HasDerivAt (fun t ↦ b * √(1 + q * mob * n0 * t / ep)) _ t :=
    (((((hasDerivAt_id' _).const_mul (q * mob * n0)).div_const ep).const_add 1).sqrt (by positivity)).const_mul b
  rw [hder.deriv]
  grind

/-- Let the inner and outer squared radii grow at the rates mob·(l1/2)/(π·ep) and mob·(l1 + l2/2)/(π·ep), with charge (l1 + l2)/2 per unit length in the annulus. Then the reciprocal of its mean ion density grows at the rate q·mob/ep, independent of l1 and l2. -/
theorem unequal_shells_inverse_density_grows_at_constant_rate (q mob ep s1 d t l1 l2 : ℝ) (hq : 0 < q) (hmob : 0 < mob) (hep : 0 < ep) (hs1 : 0 < s1)
    (hd : 0 < d) (ht : 0 < t) (hl1 : 0 < l1) (hl2 : 0 < l2) :
    deriv (fun t ↦ q * π * (s1 + d + mob * (l1 + l2 / 2) * t / (π * ep) - (s1 + mob * (l1 / 2) * t / (π * ep))) / ((l1 + l2) / 2)) t = q * mob / ep := by
  have hder : HasDerivAt (fun t ↦ q * π * (s1 + d + mob * (l1 + l2 / 2) * t / (π * ep) - (s1 + mob * (l1 / 2) * t / (π * ep))) / ((l1 + l2) / 2)) _ t :=
    ((((((hasDerivAt_id' _).const_mul (mob * (l1 + l2 / 2))).div_const (π * ep)).const_add (s1 + d)).fun_sub ((((hasDerivAt_id' _).const_mul (mob * (l1 / 2))).div_const (π * ep)).const_add s1)).const_mul (q * π)).div_const ((l1 + l2) / 2)
  rw [hder.deriv]
  field_simp
  ring

end DilutionOfAUnipolarIonColumn
